import Mathlib

/-!
# Quasi-momentum, mass shift and ponderomotive energy of an electron in a plane wave

A Dirac electron (charge −e) meets a plane-wave pulse travelling along +z; ħ=m=c=1. The wave four-vector is k=w(1,0,0,1), with angular frequency w. The transverse potential a=eA has components ax, ay. The initial four-momentum is p=(p0,px,py,p0−u), so u is energy minus z-momentum. The Volkov phase is p·x+∫gs dφ, where φ=k·x.

On a circularly polarised plateau with |a|=b and zero transverse canonical momentum, the Dirac equation reduces to two levels coupled by the effective mass Ms=√(1+b²). The eigenstate's quasi-energy eu and quasi-momentum ku along z enter through assumed formulas in Ms and u. The initial energy and z-momentum are then (1/u+u)/2 and (1/u−u)/2.

For any periodic wave, y is the period average of |a|². The effective mass is taken as √(1+y), the mass shift is Δ=√(1+y)−1, and the ponderomotive energy is Uₚ=y/2.
-/

open Real

namespace QuasiMomentumMassShiftAndPonderomotive

/-- In a circularly polarised wave of amplitude b, the quasi-energy eu = (Ms²/u + u)/2 exceeds the energy before the pulse, (1/u + u)/2, by b²/(2u). -/
theorem quasi_energy_shift_in_circular_wave (u b Ms eu : ℝ) (hu : 0 < u) (hb : 0 < b) (eMs : Ms = √(1 + b ^ 2))
    (eeu : eu = (Ms ^ 2 / u + u) / 2) :
    eu - (1 / u + u) / 2 = b ^ 2 / (2 * u) := by
  subst eeu eMs
  rw [Real.sq_sqrt (by positivity)]
  ring

/-- In a circularly polarised wave of amplitude b, the quasi-momentum along z, ku = (Ms²/u − u)/2, exceeds the z-momentum before the pulse, (1/u − u)/2, by b²/(2u). -/
theorem quasi_momentum_shift_in_circular_wave (u b Ms ku : ℝ) (hu : 0 < u) (hb : 0 < b) (eMs : Ms = √(1 + b ^ 2))
    (eku : ku = (Ms ^ 2 / u - u) / 2) :
    ku - (1 / u - u) / 2 = b ^ 2 / (2 * u) := by
  subst eku eMs
  rw [Real.sq_sqrt (by positivity)]
  ring

/-- With gs = [2(px·ax + py·ay) + ax² + ay²]/(2wu), the kinetic four-momentum p + (0, ax, ay, 0) + gs k has the same Minkowski square as the initial four-momentum p. -/
theorem kinetic_momentum_square_eq_initial_momentum_square (u w px py p0 ax ay gs : ℝ) (hu : 0 < u) (hw : 0 < w)
    (egs : gs = (2 * (px * ax + py * ay) + ax ^ 2 + ay ^ 2) / (2 * w * u)) :
    (p0 + gs * w) ^ 2 - (px + ax) ^ 2 - (py + ay) ^ 2 - (p0 - u + gs * w) ^ 2 = p0 ^ 2 - px ^ 2 - py ^ 2 - (p0 - u) ^ 2 := by
  subst egs
  field_simp
  ring

/-- The mass shift Δ = √(1 + y) − 1 and the ponderomotive energy Uₚ = y/2 satisfy Δ + Δ²/2 = Uₚ. -/
theorem mass_shift_add_half_square_eq_ponderomotive_energy (y : ℝ) (hy : 0 < y) :
    √(1 + y) - 1 + (√(1 + y) - 1) ^ 2 / 2 = y / 2 := by
  grind

/-- The mass shift Δ = √(1 + y) − 1 equals y/(1 + √(1 + y)), that is, twice the ponderomotive energy divided by one plus the effective mass. -/
theorem mass_shift_in_terms_of_ponderomotive_energy (y : ℝ) (hy : 0 < y) :
    √(1 + y) - 1 = y / (1 + √(1 + y)) := by
  grind

end QuasiMomentumMassShiftAndPonderomotive
